import Mathlib

/-!
# Paramagnon exchange and the s-wave transition exponent

A paramagnetic metal has one three-dimensional parabolic band, density of states N₀ per spin and contact repulsion U. Its spin response is treated in the random-phase approximation: chi0 is the free susceptibility per spin, and hz is a static field coupling as −hz·σ_z. The Stoner parameter is s = N₀U, and y = q/k_F is the transferred wave number in Fermi units. At small y the susceptibility is taken as χ = N₀/(1 − s + s·y²/12), and κ² = 12(1 − s)/s. Each spin component contributes the static kernel C = N₀U²χ/2; Fermi-surface averages have the measure (y/2)dy.

In a square-well Eliashberg model, the s-wave transition temperature is proportional to exp(−E), with E = (1 + lm + ls)/(lm − ls − mu), when this denominator is positive. Here lm is the phonon coupling, ls the paramagnon coupling and mu the Coulomb pseudopotential μ*.
-/

open Real

namespace ParamagnonExchangeAndTheSWave

/-- For 1 − U·chi0 ≠ 0, the spin density m = 2·chi0·hz/(1 − U·chi0) satisfies the mean-field equation m = 2·chi0·(hz + U·m/2). -/
theorem rpa_spin_density_solves_mean_field_equation (chi0 U hz : ℝ) (hchi0 : 0 < chi0) (hU : 0 < U) (hhz : 0 < hz) (hne : 1 - U * chi0 ≠ 0) :
    2 * chi0 * (hz + U / 2 * (2 * chi0 * hz / (1 - U * chi0))) = 2 * chi0 * hz / (1 - U * chi0) := by
  grind

/-- Where the denominators are nonzero, the small-wave-number susceptibility χ/N₀ = 1/(1 − s + s·y²/12) equals (12/s)/(κ² + y²), with κ² = 12(1 − s)/s. -/
theorem small_q_susceptibility_lorentzian_form (y s : ℝ) (hy : 0 < y) (hs : 0 < s) (hne : 1 - s + s * y ^ 2 / 12 ≠ 0)
    (hne1 : 12 * (1 - s) / s + y ^ 2 ≠ 0) :
    1 / (1 - s + s * y ^ 2 / 12) = 12 / s / (12 * (1 - s) / s + y ^ 2) := by
  field_simp

/-- Where the denominators are nonzero, the static kernel of one spin component, C = (s²/2)/(1 − s + s·y²/12), times the Fermi-surface weight y/2 equals 3·s·y/(κ² + y²). -/
theorem paramagnon_kernel_times_fermi_surface_weight (y s : ℝ) (hy : 0 < y) (hs : 0 < s) (hne : 1 - s + s * y ^ 2 / 12 ≠ 0)
    (hne1 : 12 * (1 - s) / s + y ^ 2 ≠ 0) :
    s ^ 2 / 2 * (y / 2) / (1 - s + s * y ^ 2 / 12) = 3 * s * y / (12 * (1 - s) / s + y ^ 2) := by
  field_simp
  ring

/-- At fixed lm and mu, and for lm − ls − mu ≠ 0, the derivative of the s-wave exponent E = (1 + lm + ls)/(lm − ls − mu) with respect to the paramagnon coupling ls is (1 + 2·lm − mu)/(lm − ls − mu)². -/
theorem s_wave_exponent_derivative_in_paramagnon_coupling (lm mu ls : ℝ) (hlm : 0 < lm) (hmu : 0 < mu) (hls : 0 < ls) (hne : lm - ls - mu ≠ 0)
    (hne1 : (lm - ls - mu) ^ 2 ≠ 0) :
    deriv (fun ls ↦ (1 + lm + ls) / (lm - ls - mu)) ls = (1 + 2 * lm - mu) / (lm - ls - mu) ^ 2 := by
  have hder : HasDerivAt (fun ls ↦ (1 + lm + ls) / (lm - ls - mu)) _ ls :=
    ((hasDerivAt_id' _).const_add (1 + lm)).fun_div (((hasDerivAt_id' _).const_sub lm).sub_const mu) hne
  rw [hder.deriv]
  ring

end ParamagnonExchangeAndTheSWave
